import Mathlib

/-!
# Two algebraic steps in the current response of an ideal charged Bose gas

An ideal gas of spinless bosons with charge qq, mass mm and number density nn responds to first order to a static vector potential of wave number kk; hb is ħ. At zero temperature, a longitudinal potential moves one boson from the condensate to wave number ±kk. The squared current matrix element per boson is (qq·hb·kk/(2·mm))², and the excitation energy is hb²·kk²/(2·mm). The two equal terms of perturbation theory add up to the longitudinal paramagnetic response.

At finite temperature, the transverse response contains an integral over a wave vector whose component along the potential's wave vector is x. Its exponent weights the squares of x + kk/2 and x − kk/2 by 1 − s and s, where s, integrated from 0 to 1, comes from expanding the Boltzmann operator to first order. Both theorems take all their variables positive.
-/

open Real

namespace TwoAlgebraicStepsInTheCurrent

/-- Twice the density times the squared longitudinal current matrix element per boson, divided by the excitation energy, equals the diamagnetic coefficient nn·qq²/mm. -/
theorem longitudinal_response_terms_sum_to_diamagnetic_coefficient (kk hb qq mm nn : ℝ) (hkk : 0 < kk) (hhb : 0 < hb) (hqq : 0 < qq) (hmm : 0 < mm)
    (hnn : 0 < nn) :
    2 * nn * (qq * hb * kk / (2 * mm)) ^ 2 / (hb ^ 2 * kk ^ 2 / (2 * mm)) = nn * qq ^ 2 / mm := by
  field_simp

/-- The squares of the wave vector components x + kk/2 and x − kk/2, weighted by 1 − s and s, add up to the square of the shifted component x + (1 − 2s)·kk/2 plus s(1 − s)·kk². -/
theorem complete_square_in_transverse_response_exponent (x s kk : ℝ) (hx : 0 < x) (hs : 0 < s) (hkk : 0 < kk) :
    (1 - s) * (x + kk / 2) ^ 2 + s * (x - kk / 2) ^ 2 = (x + (1 - 2 * s) * kk / 2) ^ 2 + s * (1 - s) * kk ^ 2 := by
  ring

end TwoAlgebraicStepsInTheCurrent
